import Mathlib

/-!
# Current exponent of the electromigration lifetime and Joule heating of a solder bump

A solder bump carries a current density of magnitude j. Its electromigration lifetime is modelled as a/j² + b/j, where a/j² is the time to nucleate a void and b/j the time for the void to grow until the joint opens. The coefficients a and b are positive and do not depend on j, which presupposes a fixed bump temperature. The local current exponent is −d ln(lifetime)/d ln j, and a/b is the current density at which the two times are equal.

For the bump's own Joule heat, hs is the height of the bump and src is the heating power per unit volume divided by the thermal conductivity. With both ends at the same temperature and heat leaving along the axis, the steady temperature rise above the ends at distance x from one end is taken as src·x·(hs − x)/2.
-/

open Real

namespace CurrentExponentOfTheElectromigrationLifetime

/-- For the lifetime a/j² + b/j with constant a and b, the local current exponent, written as −j times the derivative of the logarithm of the lifetime with respect to j, equals (2a + bj)/(a + bj). -/
theorem local_current_exponent_of_lifetime (a b j : ℝ) (ha : 0 < a) (hb : 0 < b) (hj : 0 < j) :
    (-j) * deriv (fun j ↦ log (a / j ^ 2 + b / j)) j = (2 * a + b * j) / (a + b * j) := by
  have hder : HasDerivAt (fun j ↦ log (a / j ^ 2 + b / j)) _ j :=
    (((hasDerivAt_const _ a).fun_div ((hasDerivAt_id' _).fun_pow 2) (by positivity)).fun_add ((hasDerivAt_const _ b).fun_div (hasDerivAt_id' _) (by positivity))).log (by positivity)
  rw [hder.deriv]
  field_simp
  ring

/-- With the crossover current density j* = a/b, the expression 1 + j*/(j + j*) equals the exponent (2a + bj)/(a + bj). -/
theorem current_exponent_in_terms_of_crossover (a b j : ℝ) (ha : 0 < a) (hb : 0 < b) (hj : 0 < j) :
    1 + a / b / (j + a / b) = (2 * a + b * j) / (a + b * j) := by
  field_simp
  ring

/-- At half the height of the bump, the parabolic temperature rise src·x·(hs − x)/2 has the value src·hs²/8. -/
theorem parabolic_temperature_rise_at_mid_height (hs src : ℝ) (hhs : 0 < hs) (hsrc : 0 < src) :
    src * (hs / 2) * (hs - hs / 2) / 2 = src * hs ^ 2 / 8 := by
  ring

end CurrentExponentOfTheElectromigrationLifetime
